import Mathlib

/-!
# Resonant level with a dephasing probe

Non-interacting electrons pass from a source to a drain through a single localized level, which is also coupled to a probe. Each terminal has one scattering channel, and the probe draws no net current at any energy. The partial widths g1 (source), g2 (drain) and gp (probe) are energies independent of the electron energy, and g is their sum. The electron energy minus the level energy is x, and D = x² + g²/4 is the common denominator of the transmission probabilities. These are T12 between source and drain, T1p between source and probe, and T2p between drain and probe. The effective source–drain transmission Teff is the coherent part T12 plus the sequential part T1p·T2p/(T1p + T2p), which passes through the probe.
-/

open Real

namespace ResonantLevelWithADephasingProbe

/-- The effective transmission, coherent plus sequential, is a Lorentzian in x whose width parameter is the total width g. Its prefactor is the product of the two contact widths divided by their sum. -/
theorem effective_transmission_eq_lorentzian (x g1 g2 gp g D T12 T1p T2p Teff : ℝ) (hg1 : 0 < g1) (hg2 : 0 < g2) (hgp : 0 < gp)
    (hne : D ≠ 0) (hne1 : T1p + T2p ≠ 0) (hne2 : x ^ 2 + g ^ 2 / 4 ≠ 0)
    (eg : g = g1 + g2 + gp) (eD : D = x ^ 2 + g ^ 2 / 4) (eT12 : T12 = g1 * g2 / D)
    (eT1p : T1p = g1 * gp / D) (eT2p : T2p = g2 * gp / D)
    (eTeff : Teff = T12 + T1p * T2p / (T1p + T2p)) :
    Teff = g1 * g2 / (g1 + g2) * g / (x ^ 2 + g ^ 2 / 4) := by
  subst eTeff eT2p eT1p eT12 eD eg
  field_simp

/-- The coherent fraction of the effective transmission, T12/Teff, equals the sum of the source and drain widths divided by the total width. -/
theorem coherent_fraction_eq_contact_share_of_width (x g1 g2 gp g D T12 T1p T2p Teff : ℝ) (hg1 : 0 < g1) (hg2 : 0 < g2) (hgp : 0 < gp)
    (hne : D ≠ 0) (hne1 : T1p + T2p ≠ 0) (hne2 : Teff ≠ 0) (eg : g = g1 + g2 + gp)
    (eD : D = x ^ 2 + g ^ 2 / 4) (eT12 : T12 = g1 * g2 / D) (eT1p : T1p = g1 * gp / D)
    (eT2p : T2p = g2 * gp / D) (eTeff : Teff = T12 + T1p * T2p / (T1p + T2p)) :
    T12 / Teff = (g1 + g2) / g := by
  subst eTeff eT2p eT1p eT12 eD eg
  field_simp

/-- At x = 0, the effective transmission equals 4·g1·g2/(g1 + g2)² times the ratio (g1 + g2)/g. -/
theorem effective_transmission_on_resonance (g1 g2 gp g : ℝ) (hg1 : 0 < g1) (hg2 : 0 < g2) (hgp : 0 < gp)
    (hne : 0 ^ 2 + (g1 + g2 + gp) ^ 2 / 4 ≠ 0)
    (hne1 : g1 * gp / (0 ^ 2 + (g1 + g2 + gp) ^ 2 / 4) + g2 * gp / (0 ^ 2 + (g1 + g2 + gp) ^ 2 / 4) ≠ 0)
    (eg : g = g1 + g2 + gp) :
    g1 * g2 / (0 ^ 2 + (g1 + g2 + gp) ^ 2 / 4) + g1 * gp / (0 ^ 2 + (g1 + g2 + gp) ^ 2 / 4) * (g2 * gp / (0 ^ 2 + (g1 + g2 + gp) ^ 2 / 4)) / (g1 * gp / (0 ^ 2 + (g1 + g2 + gp) ^ 2 / 4) + g2 * gp / (0 ^ 2 + (g1 + g2 + gp) ^ 2 / 4)) = 4 * g1 * g2 / (g1 + g2) ^ 2 * (g1 + g2) / g := by
  subst eg
  field_simp
  ring

/-- The square of the sum of the source and drain widths, minus four times their product, equals the square of their difference. -/
theorem contact_width_sum_sq_sub_four_mul_product (g1 g2 : ℝ) (hg1 : 0 < g1) (hg2 : 0 < g2) :
    (g1 + g2) ^ 2 - 4 * g1 * g2 = (g1 - g2) ^ 2 := by
  ring

end ResonantLevelWithADephasingProbe
